import Mathlib

/-!
# Elasticity and dislocation unbinding in a two-dimensional pancake vortex lattice

In a layered superconductor with a magnetic field normal to the layers, each layer holds a triangular lattice of pancake vortices. The layers are taken as decoupled and much thinner than the penetration depth, and London theory applies. Two pancakes at distance r in a layer interact with the energy −2·e1·ln r, which defines the energy e1. The number of pancakes per area of the layer is dens, so the squared lattice spacing is a² = 2/(√3·dens). The wave number of a deformation is k. The layer has the shear modulus m2 and the modulus c1 for compression along one direction at fixed width, both as energies per area; its first Lamé coefficient is c1 − 2·m2. With Young's modulus K of the layer, a dislocation with Burgers vector of length a in a region of size L has the free energy (K·a²/(8π) − 2·k_B·T)·ln(L/a).
-/

open Real

namespace ElasticityAndDislocationUnbindingInA

/-- The two-dimensional Young's modulus, written with the shear modulus and the first Lamé coefficient, equals four times the shear modulus times one minus the ratio of shear to compression modulus. -/
theorem young_modulus_from_shear_and_compression_moduli (m2 c1 : ℝ) (hm2 : 0 < m2) (hc1 : 0 < c1) (hne : 2 * m2 + (c1 - 2 * m2) ≠ 0) :
    4 * m2 * (m2 + (c1 - 2 * m2)) / (2 * m2 + (c1 - 2 * m2)) = 4 * m2 * (1 - m2 / c1) := by
  grind

/-- With the shear modulus dens·e1/4 and a Young's modulus of four times this value (incompressible lattice), the thermal energy K·a²/(16π) at which the dislocation free energy changes sign equals e1/(8√3·π). -/
theorem unbinding_thermal_energy_eq_for_incompressible_lattice (dens e1 : ℝ) (hdens : 0 < dens) (he1 : 0 < e1) :
    4 * (dens * e1 / 4) * (2 / (√3 * dens)) / (16 * π) = e1 / (8 * √3 * π) := by
  field_simp
  ring

/-- For the shear modulus dens·e1/4 and the compression modulus 4π·e1·dens²/k², the ratio of shear to compression modulus is k²/(16π·dens). -/
theorem shear_to_compression_modulus_ratio_eq (dens e1 k : ℝ) (hdens : 0 < dens) (he1 : 0 < e1) (hk : 0 < k) :
    dens * e1 / 4 / (4 * π * e1 * dens ^ 2 / k ^ 2) = k ^ 2 / (16 * π * dens) := by
  field_simp
  ring

end ElasticityAndDislocationUnbindingInA
